import Mathlib

/-!
# Prefactor of the quadrupolar nuclear spin-lattice relaxation rate

Nuclei of spin I ≥ 1 (`spin` in the theorems), quadrupole moment Q and Larmor frequency ω₀ occupy cubic sites of an insulator. Lattice vibrations produce electric field gradients that change the magnetic quantum number by μ = 1, 2 through the operators A₁ = I₊I_z + I_zI₊ and A₂ = I₊², with coupling eQ/(4I(2I−1)). J_μ is the spectral density of the corresponding gradient component at μω₀.

Assuming golden-rule transition rates and a common spin temperature, the relaxation rate is

1/T₁ = (eQ/ħ)² [1/(4I(2I−1))]² Σ_μ μ² J_μ Tr(A_μA_μ†)/Tr(I_z²).

The trace ratio, taken as given, is 2(2I−1)(2I+3)/5 for both μ. For I = 3/2, `W1` and `W2` denote the rates W_μ = e²Q²J_μ/(12ħ²) for μ = 1 and 2. The theorems carry out the algebra for the spin-dependent prefactor.
-/

open Real

namespace PrefactorOfTheQuadrupolarNuclearSpin

/-- The squared coupling factor [1/(4I(2I−1))]² times the trace ratio 2(2I−1)(2I+3)/5 equals (2I+3)/(40I²(2I−1)), the coefficient of (eQ/ħ)²(J₁ + 4J₂) in 1/T₁. -/
theorem squared_coupling_times_trace_ratio_eq_rate_prefactor (spin : ℝ) (hspin : 0 < spin) (hne : 4 * spin * (2 * spin - 1) ≠ 0)
    (hne1 : 40 * spin ^ 2 * (2 * spin - 1) ≠ 0) :
    (1 / (4 * spin * (2 * spin - 1))) ^ 2 * 2 * (2 * spin - 1) * (2 * spin + 3) / 5 = (2 * spin + 3) / (40 * spin ^ 2 * (2 * spin - 1)) := by
  field_simp
  ring

/-- At I = 3/2, the prefactor (2I+3)/(40I²(2I−1)) times 12(W₁ + 4W₂), which is the expression for 1/T₁, equals (2/5)(W₁ + 4W₂). -/
theorem rate_expression_at_spin_three_halves (W1 W2 : ℝ) (hW1 : 0 < W1) (hW2 : 0 < W2)
    (hne : 40 * (3 / 2) ^ 2 * (2 * (3 / 2) - 1) ≠ 0) :
    (2 * (3 / 2) + 3) / (40 * (3 / 2) ^ 2 * (2 * (3 / 2) - 1)) * 12 * (W1 + 4 * W2) = 2 * (W1 + 4 * W2) / 5 := by
  ring

end PrefactorOfTheQuadrupolarNuclearSpin
